import Mathlib

/-!
# Mixed potential and corrosion current of abraded copper in peroxide

A model copper surface is polished in a peroxide slurry with no external current. At potential E, the anodic and cathodic current density magnitudes are assumed to be ja·exp(E/pa) and kk·cc·exp(−E/pc). Here ja is the anodic prefactor under abrasion, kk the cathodic rate coefficient, cc the peroxide concentration at the surface, and pa and pc the anodic and cathodic Tafel slopes, as potentials per factor e in current. All five are positive, and ja, kk, pa and pc do not depend on cc. The two current densities are equal at the mixed potential, and their common value is the corrosion current density. In the logarithmic statements, lna stands for ln(ja) and lnc for ln(kk·cc), with both current densities in the same unit. Elog is the mixed potential, given as a hypothesis by Elog = pa·pc/(pa + pc)·(lnc − lna).
-/

open Real

namespace MixedPotentialAndCorrosionCurrentOf

/-- At the potential Elog, the logarithm of the anodic current density, lna + Elog/pa, equals the logarithm of the cathodic current density, lnc − Elog/pc. -/
theorem log_currents_equal_at_mixed_potential (pa pc lna lnc Elog : ℝ) (hpa : 0 < pa) (hpc : 0 < pc)
    (eElog : Elog = pa * pc / (pa + pc) * (lnc - lna)) :
    lna + Elog / pa = lnc - Elog / pc := by
  subst eElog
  field_simp
  ring

/-- The peroxide concentration cc times the derivative, with respect to cc, of the mixed potential pa·pc/(pa + pc)·ln(kk·cc/ja) equals pa·pc/(pa + pc). -/
theorem mixed_potential_slope_in_log_concentration (ja kk cc pa pc : ℝ) (hja : 0 < ja) (hkk : 0 < kk) (hcc : 0 < cc) (hpa : 0 < pa)
    (hpc : 0 < pc) :
    cc * deriv (fun cc ↦ pa * pc / (pa + pc) * log (kk * cc / ja)) cc = pa * pc / (pa + pc) := by
  have hder : HasDerivAt (fun cc ↦ pa * pc / (pa + pc) * log (kk * cc / ja)) _ cc :=
    ((((hasDerivAt_id' _).const_mul kk).div_const ja).log (by positivity)).const_mul (pa * pc / (pa + pc))
  rw [hder.deriv]
  field_simp

/-- The logarithm of the anodic current density at the mixed potential Elog, that is, of the corrosion current density, is the weighted mean of lna and lnc with weights pa/(pa + pc) and pc/(pa + pc), respectively. -/
theorem log_corrosion_current_is_weighted_mean_of_log_prefactors (pa pc lna lnc Elog : ℝ) (hpa : 0 < pa) (hpc : 0 < pc)
    (eElog : Elog = pa * pc / (pa + pc) * (lnc - lna)) :
    lna + Elog / pa = lna * pa / (pa + pc) + lnc * pc / (pa + pc) := by
  subst eElog
  field_simp
  ring

end MixedPotentialAndCorrosionCurrentOf
